import Mathlib

/-!
# Magnetic field outside and at the surface of a current-carrying superconducting wire

A long circular superconducting wire of radius b carries current J in a uniform applied field with axial component Hz and transverse component Hp (all positive, SI units). Polar coordinates are r and th, with th measured from the transverse field. With complete flux exclusion, the outside field is taken as J/(2πr) azimuthally, plus Hz axially, minus ∇φ, where φ = −Hp·(r + b²/r)·cos(th). Hr and Ht are its radial and azimuthal components; Hs2 is its squared magnitude at the surface.

With London penetration depth λ, the surface field is instead taken to have radial component 2·y·Hp·cos(th) and azimuthal component hh + 2(1−y)·Hp·q. Here hh = J/(2πb) is the current's own surface field, q = −sin(th), and y = I₁(p)/(p·I₀(p)), with p = b/λ and I₀, I₁ modified Bessel functions.
-/

open Real

namespace MagneticFieldOutsideAndAtThe

/-- The radial field outside the flux-excluding wire, Hr = −∂φ/∂r, equals Hp·(1 − b²/r²)·cos(th). -/
theorem radial_field_outside_wire (r b Hp th Hr : ℝ) (hr : 0 < r) (hb : 0 < b) (hHp : 0 < Hp)
    (eHr : Hr = -deriv (fun r ↦ (-Hp) * (r + b ^ 2 / r) * cos th) r) :
    Hr = Hp * (1 - b ^ 2 / r ^ 2) * cos th := by
  subst eHr
  have hder : HasDerivAt (fun r ↦ (-Hp) * (r + b ^ 2 / r) * cos th) _ r :=
    (((hasDerivAt_id' _).fun_add ((hasDerivAt_const _ (b ^ 2)).fun_div (hasDerivAt_id' _) (by positivity))).const_mul (-Hp)).mul_const (cos th)
  rw [hder.deriv]
  ring

/-- The azimuthal field outside the flux-excluding wire, Ht = J/(2πr) − (1/r)·∂φ/∂th, equals J/(2πr) − Hp·(1 + b²/r²)·sin(th). -/
theorem azimuthal_field_outside_wire (r b Hp J th Ht : ℝ) (hr : 0 < r) (hb : 0 < b) (hHp : 0 < Hp) (hJ : 0 < J)
    (eHt : Ht = J / (2 * π * r) - deriv (fun th ↦ (-Hp) * (r + b ^ 2 / r) * cos th) th / r) :
    Ht = J / (2 * π * r) - Hp * (1 + b ^ 2 / r ^ 2) * sin th := by
  subst eHt
  have hder : HasDerivAt (fun th ↦ (-Hp) * (r + b ^ 2 / r) * cos th) _ th :=
    (hasDerivAt_id' _).cos.const_mul ((-Hp) * (r + b ^ 2 / r))
  rw [hder.deriv]
  field_simp

/-- At the surface r = b of the flux-excluding wire, the squares of the radial, azimuthal and axial field components add up to Hs2 = Hz² + (J/(2πb) − 2·Hp·sin(th))². -/
theorem surface_field_squared_with_flux_exclusion (b Hp Hz J th Hs2 : ℝ) (hb : 0 < b) (hHp : 0 < Hp) (hHz : 0 < Hz) (hJ : 0 < J)
    (eHs2 : Hs2 = (-deriv (fun r ↦ (-Hp) * (r + b ^ 2 / r) * cos th) b) ^ 2 + (J / (2 * π * b) - deriv (fun th ↦ (-Hp) * (b + b ^ 2 / b) * cos th) th / b) ^ 2 + Hz ^ 2) :
    Hs2 = Hz ^ 2 + (J / (2 * π * b) - 2 * Hp * sin th) ^ 2 := by
  subst eHs2
  have hder1 : HasDerivAt (fun r ↦ (-Hp) * (r + b ^ 2 / r) * cos th) _ b :=
    (((hasDerivAt_id' _).fun_add ((hasDerivAt_const _ (b ^ 2)).fun_div (hasDerivAt_id' _) (by positivity))).const_mul (-Hp)).mul_const (cos th)
  have hder2 : HasDerivAt (fun th ↦ (-Hp) * (b + b ^ 2 / b) * cos th) _ th :=
    (hasDerivAt_id' _).cos.const_mul ((-Hp) * (b + b ^ 2 / b))
  rw [hder1.deriv, hder2.deriv]
  field_simp
  ring

/-- With London penetration, for positive hh, Hp, y and q, the squared azimuthal surface field plus the squared radial one, written as 4y²·Hp²·(1 − q²), expands to hh² + 4y²·Hp² + 4(1 − y)·hh·Hp·q + 4(1 − 2y)·Hp²·q². -/
theorem london_surface_field_in_plane_squared_quadratic_in_q (Hp hh y q : ℝ) (hHp : 0 < Hp) (hhh : 0 < hh) (hy : 0 < y) (hq : 0 < q) :
    (hh + 2 * (1 - y) * Hp * q) ^ 2 + 4 * y ^ 2 * Hp ^ 2 * (1 - q ^ 2) = hh ^ 2 + 4 * y ^ 2 * Hp ^ 2 + 4 * (1 - y) * hh * Hp * q + 4 * (1 - 2 * y) * Hp ^ 2 * q ^ 2 := by
  ring

end MagneticFieldOutsideAndAtThe
